import Mathlib

/-!
# AM-PM conversion by a nonlinear gate capacitance

A sinusoidal source of angular frequency ω drives a transistor's gate node through a resistance R. The gate capacitance is C₀ + C₁v + C₂v², where v is the node voltage measured from the bias. The node is shorted at 2ω and 3ω and carries no dc current, so v is a pure sinusoid of amplitude a.

The symbol qs stands for ωRC₀, b for ωRC₂/4, and xs for ωRC₂a²/4, that is b·a². The node phase relative to the source is −arctan(qs + xs), where a negative value is a lag, and the source amplitude is a·√(1 + (qs + xs)²). AM-PM conversion is the dependence of this phase on the drive amplitude.
-/

open Real

namespace AmPmConversionByANonlinear

/-- The derivative of the node phase with respect to the nonlinear term xs, taken at xs = 0, is −1/(1 + qs²). -/
theorem deriv_node_phase_at_zero_nonlinearity (qs : ℝ) (hqs : 0 < qs) :
    deriv (fun xs ↦ -arctan (qs + xs)) 0 = (-1) / (1 + qs ^ 2) := by
  have hder : HasDerivAt (fun xs ↦ -arctan (qs + xs)) _ 0 :=
    ((hasDerivAt_id' _).const_add qs).arctan.fun_neg
  rw [hder.deriv]
  ring

/-- The derivative of the node phase with respect to the node amplitude, divided by that of the natural logarithm of the source amplitude, is −2x/(1 + q² + 2qx), where x = b·a² and q = qs + x. -/
theorem phase_slope_against_log_source_amplitude (a qs b : ℝ) (ha : 0 < a) (hqs : 0 < qs) (hb : 0 < b)
    (hne : deriv (fun a ↦ log (a * √(1 + (qs + b * a ^ 2) ^ 2))) a ≠ 0) :
    deriv (fun a ↦ -arctan (qs + b * a ^ 2)) a / deriv (fun a ↦ log (a * √(1 + (qs + b * a ^ 2) ^ 2))) a = (-2) * b * a ^ 2 / (1 + (qs + b * a ^ 2) ^ 2 + 2 * (qs + b * a ^ 2) * b * a ^ 2) := by
  have hder1 : HasDerivAt (fun a ↦ -arctan (qs + b * a ^ 2)) _ a :=
    ((((hasDerivAt_id' _).fun_pow 2).const_mul b).const_add qs).arctan.fun_neg
  have hder2 : HasDerivAt (fun a ↦ log (a * √(1 + (qs + b * a ^ 2) ^ 2))) _ a :=
    ((hasDerivAt_id' _).fun_mul (((((((hasDerivAt_id' _).fun_pow 2).const_mul b).const_add qs).fun_pow 2).const_add 1).sqrt (by positivity))).log (by positivity)
  rw [hder1.deriv, hder2.deriv]
  field_simp
  rw [Real.sq_sqrt (by positivity)]
  ring

/-- The slope of the node phase against the logarithm of the source amplitude, written as a function of xs, has the derivative −2/(1 + qs²) at xs = 0. -/
theorem deriv_phase_slope_at_zero_nonlinearity (qs : ℝ) (hqs : 0 < qs) (hne : 1 + (qs + 0) ^ 2 + 2 * (qs + 0) * 0 ≠ 0) :
    deriv (fun xs ↦ (-2) * xs / (1 + (qs + xs) ^ 2 + 2 * (qs + xs) * xs)) 0 = (-2) / (1 + qs ^ 2) := by
  have hder : HasDerivAt (fun xs ↦ (-2) * xs / (1 + (qs + xs) ^ 2 + 2 * (qs + xs) * xs)) _ 0 :=
    ((hasDerivAt_id' _).const_mul (-2)).fun_div (((((hasDerivAt_id' _).const_add qs).fun_pow 2).const_add 1).fun_add ((((hasDerivAt_id' _).const_add qs).const_mul 2).fun_mul (hasDerivAt_id' _))) (by positivity)
  rw [hder.deriv]
  field_simp
  ring

end AmPmConversionByANonlinear
